import Mathlib

/-!
# Combination differences and sums in an electronic band of a diatomic molecule

A band of an isolated diatomic molecule in zero field joins a ¹Σ⁺ lower state to a ¹Σ⁺ or ¹Π upper state. Rotational terms, in wavenumbers, are F(J) = B·J(J+1)−D·[J(J+1)]², with rotational constant B and centrifugal constant D. These are B1, D1 for the upper levels of parity (−1)^J (terms F′) and B2, D2 for the lower state (terms F″). Rigid rotors have zero centrifugal constants.

With band origin v0 and lower rotational quantum number J, treated as real, the lines are Rs = R(J) = v0+F′(J+1)−Flo and Ps = P(J) = v0+F′(J−1)−Flo, where Flo = F″(J). Pr is P(J) for rigid rotors.

Abbreviations: xs = J+1/2, ys = J(J+1), yplus = (J+1)(J+2), yminus = (J−1)J, Gs = [F(J+1)−F(J−1)]/(4·xs), asym = B1+B2, bsym = B1−B2, dsym = D1−D2, num = v0+asym·m+bsym·m². The running number m equals J+1 for R lines.
-/

open Real

namespace CombinationDifferencesAndSumsInAn

/-- The value of y = J(J+1) at the level J+1 is y + 1 + 2(J+1/2). -/
theorem yplus_expansion (J xs yplus ys : ℝ) (hJ : 0 < J) (exs : xs = J + 1 / 2)
    (eyplus : yplus = (J + 1) * (J + 2)) (eys : ys = J * (J + 1)) :
    yplus = ys + 1 + 2 * xs := by
  subst eys eyplus exs
  ring

/-- The value of y = J(J+1) at the level J−1 is y + 1 − 2(J+1/2). -/
theorem yminus_expansion (J xs yminus ys : ℝ) (hJ : 0 < J) (exs : xs = J + 1 / 2) (eyminus : yminus = (J - 1) * J)
    (eys : ys = J * (J + 1)) :
    yminus = ys + 1 - 2 * xs := by
  subst eys eyminus exs
  ring

/-- The values of J(J+1) at the levels J+1 and J−1 add up to 2(J+1/2)² + 3/2. -/
theorem sum_of_yplus_and_yminus (J xs yminus yplus : ℝ) (hJ : 0 < J) (exs : xs = J + 1 / 2)
    (eyminus : yminus = (J - 1) * J) (eyplus : yplus = (J + 1) * (J + 2)) :
    yplus + yminus = 2 * xs ^ 2 + 3 / 2 := by
  subst eyplus eyminus exs
  ring

/-- The square of J(J+1) at the level J+1 exceeds its square at the level J−1 by 8(J+1/2)³ + 6(J+1/2). -/
theorem difference_of_squares_of_yplus_and_yminus (J xs yminus yplus : ℝ) (hJ : 0 < J) (exs : xs = J + 1 / 2)
    (eyminus : yminus = (J - 1) * J) (eyplus : yplus = (J + 1) * (J + 2)) :
    yplus ^ 2 - yminus ^ 2 = 8 * xs ^ 3 + 6 * xs := by
  subst eyplus eyminus exs
  ring

/-- The difference R(J) − P(J) of two lines with a common lower level equals (4·B1 − 6·D1)(J+1/2) − 8·D1·(J+1/2)³. It contains neither the band origin nor the lower-state constants. -/
theorem upper_state_combination_difference (J B1 D1 B2 D2 v0 ys Flo Ps Rs xs : ℝ) (hJ : 0 < J) (hB1 : 0 < B1) (hD1 : 0 < D1)
    (hB2 : 0 < B2) (hD2 : 0 < D2) (hv0 : 0 < v0) (eys : ys = J * (J + 1))
    (eFlo : Flo = B2 * ys - D2 * ys ^ 2)
    (ePs : Ps = v0 + (B1 * ((J - 1) * (J - 1 + 1)) - D1 * ((J - 1) * (J - 1 + 1)) ^ 2) - Flo)
    (eRs : Rs = v0 + (B1 * ((J + 1) * (J + 1 + 1)) - D1 * ((J + 1) * (J + 1 + 1)) ^ 2) - Flo)
    (exs : xs = J + 1 / 2) :
    Rs - Ps = (4 * B1 - 6 * D1) * xs - 8 * D1 * xs ^ 3 := by
  subst exs eRs ePs eFlo eys
  ring

/-- The term difference F(J+1) − F(J−1), divided by 4(J+1/2), is linear in (J+1/2)² with slope −2D and intercept B − 3D/2. -/
theorem reduced_difference_linear_in_xs_squared (J B D xs Gs : ℝ) (hJ : 0 < J) (hB : 0 < B) (hD : 0 < D) (exs : xs = J + 1 / 2)
    (eGs : Gs = (B * ((J + 1) * (J + 1 + 1)) - D * ((J + 1) * (J + 1 + 1)) ^ 2 - (B * ((J - 1) * (J - 1 + 1)) - D * ((J - 1) * (J - 1 + 1)) ^ 2)) / (4 * xs)) :
    Gs = B - 3 * D / 2 - 2 * D * xs ^ 2 := by
  subst eGs exs
  field_simp
  ring

/-- The squares of J(J+1) at the levels J and J−1 add up to 2J⁴ + 2J². -/
theorem sum_of_squares_of_ys_and_yminus (J yminus ys : ℝ) (hJ : 0 < J) (eyminus : yminus = (J - 1) * J) (eys : ys = J * (J + 1)) :
    ys ^ 2 + yminus ^ 2 = 2 * J ^ 4 + 2 * J ^ 2 := by
  subst eys eyminus
  ring

/-- With centrifugal distortion, the sum R(J−1) + P(J) equals 2·v0 + 2(bsym − dsym)J² − 2·dsym·J⁴. -/
theorem adjacent_j_line_sum_with_distortion (J B1 D1 B2 D2 v0 ys Flo Ps bsym dsym : ℝ) (hJ : 0 < J) (hB1 : 0 < B1) (hD1 : 0 < D1)
    (hB2 : 0 < B2) (hD2 : 0 < D2) (hv0 : 0 < v0) (eys : ys = J * (J + 1))
    (eFlo : Flo = B2 * ys - D2 * ys ^ 2)
    (ePs : Ps = v0 + (B1 * ((J - 1) * (J - 1 + 1)) - D1 * ((J - 1) * (J - 1 + 1)) ^ 2) - Flo)
    (ebsym : bsym = B1 - B2) (edsym : dsym = D1 - D2) :
    v0 + (B1 * ((J - 1 + 1) * (J - 1 + 1 + 1)) - D1 * ((J - 1 + 1) * (J - 1 + 1 + 1)) ^ 2) - (B2 * ((J - 1) * (J - 1 + 1)) - D2 * ((J - 1) * (J - 1 + 1)) ^ 2) + Ps = 2 * v0 + 2 * (bsym - dsym) * J ^ 2 - 2 * dsym * J ^ 4 := by
  subst edsym ebsym ePs eFlo eys
  ring

/-- For rigid rotors, the sum R(J−1) + P(J) is linear in J², with intercept twice the band origin and slope 2(B1 − B2). -/
theorem rigid_adjacent_j_line_sum_linear_in_j_squared (J B1 B2 v0 Pr : ℝ) (hJ : 0 < J) (hB1 : 0 < B1) (hB2 : 0 < B2) (hv0 : 0 < v0)
    (ePr : Pr = v0 + (B1 * ((J - 1) * (J - 1 + 1)) - 0 * ((J - 1) * (J - 1 + 1)) ^ 2) - (B2 * (J * (J + 1)) - 0 * (J * (J + 1)) ^ 2)) :
    v0 + (B1 * ((J - 1 + 1) * (J - 1 + 1 + 1)) - 0 * ((J - 1 + 1) * (J - 1 + 1 + 1)) ^ 2) - (B2 * ((J - 1) * (J - 1 + 1)) - 0 * ((J - 1) * (J - 1 + 1)) ^ 2) + Pr = 2 * v0 + 2 * (B1 - B2) * J ^ 2 := by
  subst ePr
  ring

/-- The squares of y = J(J+1) at the levels J+1 and J−1 add up to 2y² + 12y + 4. -/
theorem sum_of_squares_of_yplus_and_yminus (J yminus yplus ys : ℝ) (hJ : 0 < J) (eyminus : yminus = (J - 1) * J)
    (eyplus : yplus = (J + 1) * (J + 2)) (eys : ys = J * (J + 1)) :
    yplus ^ 2 + yminus ^ 2 = 2 * ys ^ 2 + 12 * ys + 4 := by
  subst eys eyplus eyminus
  ring

/-- With centrifugal distortion, the sum R(J) + P(J) equals 2(v0 + B1 − 2·D1) + 2(bsym − 6·D1)y − 2·dsym·y², where y = J(J+1). -/
theorem same_j_line_sum_with_distortion (J B1 D1 B2 D2 v0 ys Flo Ps Rs bsym dsym : ℝ) (hJ : 0 < J) (hB1 : 0 < B1) (hD1 : 0 < D1)
    (hB2 : 0 < B2) (hD2 : 0 < D2) (hv0 : 0 < v0) (eys : ys = J * (J + 1))
    (eFlo : Flo = B2 * ys - D2 * ys ^ 2)
    (ePs : Ps = v0 + (B1 * ((J - 1) * (J - 1 + 1)) - D1 * ((J - 1) * (J - 1 + 1)) ^ 2) - Flo)
    (eRs : Rs = v0 + (B1 * ((J + 1) * (J + 1 + 1)) - D1 * ((J + 1) * (J + 1 + 1)) ^ 2) - Flo)
    (ebsym : bsym = B1 - B2) (edsym : dsym = D1 - D2) :
    Rs + Ps = 2 * (v0 + B1 - 2 * D1) + 2 * (bsym - 6 * D1) * ys - 2 * dsym * ys ^ 2 := by
  subst edsym ebsym eRs ePs eFlo eys
  ring

/-- For rigid rotors, the line R(m−1) lies at v0 + (B1 + B2)m + (B1 − B2)m². -/
theorem rigid_r_line_in_running_number (B1 B2 v0 m asym bsym num : ℝ) (hB1 : 0 < B1) (hB2 : 0 < B2) (hv0 : 0 < v0)
    (easym : asym = B1 + B2) (ebsym : bsym = B1 - B2)
    (enum : num = v0 + asym * m + bsym * m ^ 2) :
    v0 + (B1 * ((m - 1 + 1) * (m - 1 + 1 + 1)) - 0 * ((m - 1 + 1) * (m - 1 + 1 + 1)) ^ 2) - (B2 * ((m - 1) * (m - 1 + 1)) - 0 * ((m - 1) * (m - 1 + 1)) ^ 2) = num := by
  subst enum ebsym easym
  ring

end CombinationDifferencesAndSumsInAn
